import Mathlib

/-!
# Filling of oxide traps in a cycled floating-gate cell

A floating-gate cell cycles between thresholds VL and VL+Ws. Initially empty oxide traps (N0s per area, cross section ss) permanently capture electrons; none are created. Ph is the electron fluence, Ns and Nsol are filled traps per area, and qs is the elementary charge. The tunnel oxide has permittivity es, thickness ds, area As and capacitance Cts; Cs is the interpoly capacitance, ks the coupling ratio. Traps lie at distance ξ·ds from the channel; bq = (1−ξ)·Cs/Cts and ets = ss·N0s. For (1+bq)·ets < 1, programming takes a fluence between φ/(1+bq·ets) and φ, erasing between φ and φ/(1−(1+bq)·ets), where φ = Cs·Ws/(qs·As). At threshold, the silicon surface potential is pT and the adjacent oxide field is ET (positive toward the channel). Erasing ends at surface potential ps and gate-side oxide field −Ee.
-/

open Real

namespace FillingOfOxideTrapsInA

/-- At positive fluence, the filled density Nsol = N0s·(1 − exp(−ss·Ph)) obeys the capture law: its derivative with respect to Ph equals the cross section times the density of empty traps, ss·(N0s − Nsol). -/
theorem exponential_filling_satisfies_capture_law (ss N0s Ph Nsol : ℝ) (hss : 0 < ss) (hN0s : 0 < N0s) (hPh : 0 < Ph)
    (eNsol : Nsol = N0s * (1 - exp ((-ss) * Ph))) :
    deriv (fun Ph ↦ N0s * (1 - exp ((-ss) * Ph))) Ph = ss * (N0s - Nsol) := by
  subst eNsol
  have hder : HasDerivAt (fun Ph ↦ N0s * (1 - exp ((-ss) * Ph))) _ Ph :=
    (((hasDerivAt_id' _).const_mul (-ss)).exp.const_sub 1).const_mul N0s
  rw [hder.deriv]
  ring

/-- The filled density N0s·(1 − exp(−ss·Ph)) is zero at Ph = 0. -/
theorem filled_density_vanishes_at_zero_fluence (ss N0s : ℝ) (hss : 0 < ss) (hN0s : 0 < N0s) :
    N0s * (1 - exp ((-ss) * 0)) = 0 := by
  norm_num

/-- At positive fluence, the fraction of incident electrons that is captured, the derivative of N0s·(1 − exp(−ss·Ph)) with respect to Ph, equals ss·N0s·exp(−ss·Ph). -/
theorem captured_fraction_decays_exponentially_with_fluence (ss N0s Ph : ℝ) (hss : 0 < ss) (hN0s : 0 < N0s) (hPh : 0 < Ph) :
    deriv (fun Ph ↦ N0s * (1 - exp ((-ss) * Ph))) Ph = ss * N0s * exp ((-ss) * Ph) := by
  have hder : HasDerivAt (fun Ph ↦ N0s * (1 - exp ((-ss) * Ph))) _ Ph :=
    (((hasDerivAt_id' _).const_mul (-ss)).exp.const_sub 1).const_mul N0s
  rw [hder.deriv]
  ring

/-- In units of φ, the mean of the lower fluence bounds for erasing, 1, and for programming, 1/(1 + bq·ets), equals 1 − bq·ets/(2·(1 + bq·ets)). -/
theorem mean_of_lower_fluence_bounds (ets bq : ℝ) (hets : 0 < ets) (hbq : 0 < bq) :
    (1 + 1 / (1 + bq * ets)) / 2 = 1 - bq * ets / (2 * (1 + bq * ets)) := by
  field_simp
  ring

/-- In units of φ, the mean of the upper fluence bounds for programming, 1, and for erasing, 1/(1 − (1 + bq)·ets), equals 1 + (1 + bq)·ets/(2·(1 − (1 + bq)·ets)), provided the denominators are nonzero. -/
theorem mean_of_upper_fluence_bounds (ets bq : ℝ) (hets : 0 < ets) (hbq : 0 < bq) (hne : 1 - (1 + bq) * ets ≠ 0)
    (hne1 : 2 * (1 - (1 + bq) * ets) ≠ 0) :
    (1 + 1 / (1 - (1 + bq) * ets)) / 2 = 1 + (1 + bq) * ets / (2 * (1 - (1 + bq) * ets)) := by
  field_simp
  ring

/-- With Cts = es·As/ds and ks = Cs/(Cs + Cts), the characteristic cycle number of trap filling, qs·As/(2·ss·Cs·Ws), equals qs·ds·(1 − ks)/(2·ss·es·ks·Ws). -/
theorem characteristic_cycle_number_in_terms_of_coupling_ratio (qs es As ds Cs ss Ws Cts ks : ℝ) (hqs : 0 < qs) (hes : 0 < es) (hAs : 0 < As)
    (hds : 0 < ds) (hCs : 0 < Cs) (hss : 0 < ss) (hWs : 0 < Ws) (eCts : Cts = es * As / ds)
    (eks : ks = Cs / (Cs + Cts)) :
    qs * As / (2 * ss * Cs * Ws) = qs * ds * (1 - ks) / (2 * ss * es * ks * Ws) := by
  subst eks eCts
  field_simp
  ring

/-- For positive values of all quantities, minus the derivative of the final erase voltage VL + ps − pT − (Ee + ET + qs·Ns/es)·ds/ks with respect to the filled density Ns equals qs·As·(1/Cs + 1/Cts). Here ks stands for Cs/(Cs + Cts), and Cts = es·As/ds. -/
theorem erase_voltage_drop_per_filled_trap_density (qs es As ds Cs Ns ps Ee ET pT VL Cts : ℝ) (hqs : 0 < qs) (hes : 0 < es) (hAs : 0 < As)
    (hds : 0 < ds) (hCs : 0 < Cs) (hNs : 0 < Ns) (hps : 0 < ps) (hEe : 0 < Ee) (hET : 0 < ET)
    (hpT : 0 < pT) (hVL : 0 < VL) (eCts : Cts = es * As / ds) :
    -deriv (fun Ns ↦ VL + ps - pT - (Ee + ET + qs * Ns / es) * ds / (Cs / (Cs + es * As / ds))) Ns = qs * As * (1 / Cs + 1 / Cts) := by
  subst eCts
  have hder : HasDerivAt (fun Ns ↦ VL + ps - pT - (Ee + ET + qs * Ns / es) * ds / (Cs / (Cs + es * As / ds))) _ Ns :=
    ((((((hasDerivAt_id' _).const_mul qs).div_const es).const_add (Ee + ET)).mul_const ds).div_const (Cs / (Cs + es * As / ds))).const_sub (VL + ps - pT)
  rw [hder.deriv]
  field_simp
  ring

end FillingOfOxideTrapsInA
